import Mathlib

/-!
# Hubbard stress of a model d-shell film: factored forms

A model film has one d-shell atom per cell of volume Ω and Hubbard energy (U/2) Σ Tr[n(1 − n)], summed over spins, with occupation matrix n. One spin channel holds the state √(2/Ω) cos(q·r) with occupation f; the other is empty. The projectors are rigid orbitals with Fourier radial part ∝ q² exp(−a²q²/2). With U, f and the plane-wave coefficients fixed under strain, the normal stress along q is (U/Ω) p(½ − p)(2x² − 5), where p = Tr n = βx⁴ exp(−x²) and x = aq. These expressions are taken as given.

In the theorems, b is β = (4√π)³ f a³/(3Ω), px is p, and d is 1 − p. The factors ratsmall and ratlarge are the ratios of the stress, in units of U/Ω, to its leading small-x term −(5/2)βx⁴ and its leading large-x term βx⁶ exp(−x²), respectively.
-/

open Real

namespace HubbardStressOfAModelD

/-- For positive x and β, the normal stress along q in units of U/Ω equals −(5/2)βx⁴ times the factor exp(−x²)(1 − 2βx⁴ exp(−x²))(1 − 2x²/5). -/
theorem stress_factored_by_small_x_term (x b px ratsmall : ℝ) (hx : 0 < x) (hb : 0 < b) (epx : px = b * x ^ 4 * exp (-x ^ 2))
    (eratsmall : ratsmall = exp (-x ^ 2) * (1 - 2 * b * x ^ 4 * exp (-x ^ 2)) * (1 - 2 * x ^ 2 / 5)) :
    px * (1 / 2 - px) * (2 * x ^ 2 - 5) = (-5) * b / 2 * x ^ 4 * ratsmall := by
  subst eratsmall epx
  ring

/-- For positive x and β, the normal stress along q in units of U/Ω equals βx⁶ exp(−x²) times the factor (1 − 2βx⁴ exp(−x²))(1 − 5/(2x²)). -/
theorem stress_factored_by_large_x_term (x b px ratlarge : ℝ) (hx : 0 < x) (hb : 0 < b) (epx : px = b * x ^ 4 * exp (-x ^ 2))
    (eratlarge : ratlarge = (1 - 2 * b * x ^ 4 * exp (-x ^ 2)) * (1 - 5 / (2 * x ^ 2))) :
    px * (1 / 2 - px) * (2 * x ^ 2 - 5) = b * x ^ 6 * exp (-x ^ 2) * ratlarge := by
  subst eratlarge epx
  field_simp

/-- At occupation p = 1 − d with d > 0, the stress prefactor p(½ − p) equals −½(1 − 3d + 2d²). -/
theorem occupation_prefactor_below_unit_occupation (d : ℝ) (hd : 0 < d) :
    (1 - d) * (1 / 2 - (1 - d)) = (-(1 - 3 * d + 2 * d ^ 2)) / 2 := by
  ring

end HubbardStressOfAModelD
